import Mathlib

/-!
# Two algebraic steps in bounding the slope of an aerial image

A thin mask, lit by mutually incoherent source points, is imaged with a scalar field at wavelength λ and numerical aperture NA. Along a line in the image plane with coordinate x, Y > 0 is the intensity at a point, sl is its derivative with respect to x there, and M is the least upper bound of the intensity on the whole line. The field's angular cutoff frequency is kk = 2πNA/λ; the intensity's is 2·kk.

The Bernstein–Szegő inequality, not proved here, gives F′² + σ²F² ≤ σ²B² for a real function F with |F| ≤ B everywhere and angular frequencies of magnitude at most σ. The slope bound sl² ≤ 4·kk²·Y·(M − Y) follows by applying it either to the intensity minus M/2, or to a real linear combination of the fields with value √Y, derivative sl/(2√Y) and bound √M. The theorems are one algebraic step from each route.
-/

open Real

namespace TwoAlgebraicStepsInBoundingThe

/-- The square of half the maximum intensity, minus the square of the centred intensity Y − M/2, equals Y·(M − Y). -/
theorem centred_intensity_difference_of_squares (M Y : ℝ) (hM : 0 < M) (hY : 0 < Y) :
    (M / 2) ^ 2 - (Y - M / 2) ^ 2 = Y * (M - Y) := by
  ring

/-- The margin (right side minus left side) of the field inequality sl²/(4Y) + kk²·Y ≤ kk²·M, multiplied by 4Y, equals the margin of the intensity slope bound sl² ≤ 4·kk²·Y·(M − Y). -/
theorem slope_bound_margin_eq_four_intensity_mul_field_bound_margin (M Y kk sl : ℝ) (hM : 0 < M) (hY : 0 < Y) (hkk : 0 < kk) (hsl : 0 < sl) :
    4 * Y * (kk ^ 2 * M - sl ^ 2 / (4 * Y) - kk ^ 2 * Y) = 4 * kk ^ 2 * Y * (M - Y) - sl ^ 2 := by
  field_simp
  ring

end TwoAlgebraicStepsInBoundingThe
